import Mathlib

/-!
# Charge and energy of a superjunction up to pinch-off

A superjunction has alternating n and p pillars of equal width d, doping N and length L, with permittivity ε and elementary charge q. Dopants are fully ionised, depletion edges are abrupt, and the gate is tied to the source. Drain bias V widens the depletion regions at the sidewall junctions until the pillars are fully depleted at pinch-off. With built-in voltage V_bi and V_t = qNd²/(4ε), the symbols are v = V/V_t, s = √(V_bi/V_t) and y = 1 − s. Pinch-off is at v = 1 − s². Up to there, the output charge is √(v + s²) − s in units of Q₀ = qNL/2, and the stored energy is (√(v + s²))³/3 − s²√(v + s²) + 2s³/3 in units of Q₀V_t. Both are per chip area and counted from V = 0.
-/

open Real

namespace ChargeAndEnergyOfASuperjunction

/-- The derivative of the stored energy with respect to the drain bias v equals v times the derivative of the output charge with respect to v. -/
theorem deriv_energy_eq_bias_mul_deriv_charge (v s : ℝ) (hv : 0 < v) (hs : 0 < s) :
    deriv (fun v ↦ (√(v + s ^ 2)) ^ 3 / 3 - s ^ 2 * √(v + s ^ 2) + 2 * s ^ 3 / 3) v = v * deriv (fun v ↦ √(v + s ^ 2) - s) v := by
  have hder1 : HasDerivAt (fun v ↦ (√(v + s ^ 2)) ^ 3 / 3 - s ^ 2 * √(v + s ^ 2) + 2 * s ^ 3 / 3) _ v :=
    ((((((hasDerivAt_id' _).add_const (s ^ 2)).sqrt (by positivity)).fun_pow 3).div_const 3).fun_sub ((((hasDerivAt_id' _).add_const (s ^ 2)).sqrt (by positivity)).const_mul (s ^ 2))).add_const (2 * s ^ 3 / 3)
  have hder2 : HasDerivAt (fun v ↦ √(v + s ^ 2) - s) _ v :=
    (((hasDerivAt_id' _).add_const (s ^ 2)).sqrt (by positivity)).sub_const s
  rw [hder1.deriv, hder2.deriv]
  rw [Real.sq_sqrt (by positivity)]
  ring

/-- At the pinch-off bias v = 1 − s², the expression for the stored energy equals (1 − 3s² + 2s³)/3. -/
theorem energy_at_pinch_off (s : ℝ) (hs : 0 < s) :
    (√(1 - s ^ 2 + s ^ 2)) ^ 3 / 3 - s ^ 2 * √(1 - s ^ 2 + s ^ 2) + 2 * s ^ 3 / 3 = (1 - 3 * s ^ 2 + 2 * s ^ 3) / 3 := by
  simp
  ring

/-- At fixed drain bias v, the derivative of the output charge with respect to s is −1 at s = 0. -/
theorem deriv_charge_wrt_s_at_zero (v : ℝ) (hv : 0 < v) :
    deriv (fun s ↦ √(v + s ^ 2) - s) 0 = -1 := by
  have hder : HasDerivAt (fun s ↦ √(v + s ^ 2) - s) _ 0 :=
    ((((hasDerivAt_id' _).fun_pow 2).const_add v).sqrt (by positivity)).fun_sub (hasDerivAt_id' _)
  rw [hder.deriv]
  ring

/-- Written with y = 1 − s, the stored energy at pinch-off is exactly y²(1 − 2y/3). -/
theorem pinch_off_energy_in_terms_of_y (y : ℝ) (hy : 0 < y) :
    (1 - 3 * (1 - y) ^ 2 + 2 * (1 - y) ^ 3) / 3 = y ^ 2 * (1 - 2 * y / 3) := by
  ring

end ChargeAndEnergyOfASuperjunction
